import Mathlib

/-!
# Voltage on a leaky dielectric film under a periodically scanned ion spot

A scanned P⁺ spot crosses a point on a dielectric film over a grounded conductor once per period. The film has thickness ds, constant resistivity rs and constant absolute permittivity es; its relaxation time is τ = rs·es. Charge lands on the surface and leaks straight down, so the surface voltage V is taken to obey

(es/ds)·dV/dts + V/(rs·ds) = j,

where the net incoming current density j equals Js during a pass and zero in the gap between passes. The time ts runs from the start of the pass or gap considered, and Va is the voltage at that start.

Further, xs is the pass duration divided by τ, ys is the scan period divided by τ, and vs is the voltage at the end of a pass divided by the saturation voltage Js·rs·ds. All these variables are assumed positive.
-/

open Real

namespace VoltageOnALeakyDielectricFilm

/-- The voltage during a pass, V = Js·rs·ds + (Va − Js·rs·ds)·exp(−ts/τ), satisfies the charge balance: the capacitive and leakage current densities add up to Js. -/
theorem pass_voltage_satisfies_charge_balance (Js rs es ds ts Va : ℝ) (hJs : 0 < Js) (hrs : 0 < rs) (hes : 0 < es) (hds : 0 < ds)
    (hts : 0 < ts) (hVa : 0 < Va) :
    es / ds * deriv (fun ts ↦ Js * rs * ds + (Va - Js * rs * ds) * exp ((-ts) / (rs * es))) ts + (Js * rs * ds + (Va - Js * rs * ds) * exp ((-ts) / (rs * es))) / (rs * ds) = Js := by
  have hder : HasDerivAt (fun ts ↦ Js * rs * ds + (Va - Js * rs * ds) * exp ((-ts) / (rs * es))) _ ts :=
    (((hasDerivAt_id' _).fun_neg.div_const (rs * es)).exp.const_mul (Va - Js * rs * ds)).const_add (Js * rs * ds)
  rw [hder.deriv]
  field_simp
  ring

/-- The decaying voltage V = Va·exp(−ts/τ) satisfies the charge balance with no incoming current: the capacitive current density equals minus the leakage current density V/(rs·ds). -/
theorem gap_decay_satisfies_charge_balance (rs es ds ts Va : ℝ) (hrs : 0 < rs) (hes : 0 < es) (hds : 0 < ds) (hts : 0 < ts)
    (hVa : 0 < Va) :
    es / ds * deriv (fun ts ↦ Va * exp ((-ts) / (rs * es))) ts = (-Va) * exp ((-ts) / (rs * es)) / (rs * ds) := by
  have hder : HasDerivAt (fun ts ↦ Va * exp ((-ts) / (rs * es))) _ ts :=
    ((hasDerivAt_id' _).fun_neg.div_const (rs * es)).exp.const_mul Va
  rw [hder.deriv]
  field_simp

/-- In units of the saturation voltage, the expression for the next peak, obtained from vs by decay over a gap of scaled length ys − xs followed by charging over a pass of scaled length xs, equals vs·exp(−ys) + 1 − exp(−xs). -/
theorem gap_then_pass_simplifies_to_affine_peak_map (xs ys vs : ℝ) (hxs : 0 < xs) (hys : 0 < ys) (hvs : 0 < vs) :
    1 + (vs * exp (-(ys - xs)) - 1) * exp (-xs) = vs * exp (-ys) + 1 - exp (-xs) := by
  simp only [Real.exp_add, Real.exp_sub, Real.exp_neg]
  field_simp
  ring

end VoltageOnALeakyDielectricFilm
